import Mathlib

/-!
# Kohn anomaly of graphene with a sublattice gap

In graphene, the on-site energies of the two sublattices are shifted by +d and −d, so the Dirac bands become ±√((ħvk)² + d²), with k measured from the Dirac point. The A₁′ phonon near K couples the two valleys. Its energy is treated in second-order perturbation theory for independent electrons at zero temperature, with static response, the Fermi level in mid-gap, and bare frequency and coupling held fixed.

The distance of the phonon wavevector from K is q, in units of 2π/a, where a is the lattice constant; area is the unit-cell area. hv is ħv, and b = 2πħv/a is the slope of the gapless bands in the same units. g is the squared electron–phonon coupling averaged over the four pairs of Dirac states. u and w are the positive band energies at two wavevectors that differ by the phonon's, and z = bq.
-/

open Real

namespace KohnAnomalyOfGrapheneWithA

/-- One plus the cosine between the two pseudospin directions, written through u, w and z and divided by the energy sum u + w, equals the mean of 1/u and 1/w minus z²/(2uw(u + w)). -/
theorem overlap_over_energy_sum_eq_mean_inverse_sub (u w z : ℝ) (hu : 0 < u) (hw : 0 < w) (hz : 0 < z) :
    (1 + (u ^ 2 + w ^ 2 - z ^ 2) / (2 * u * w)) / (u + w) = (1 / u + 1 / w) / 2 - z ^ 2 / (2 * u * w * (u + w)) := by
  field_simp
  ring

/-- The prefactor 4g·area/hv² times the sum of the gap term and the arctangent term equals the gapless phonon slope √3π²g/b times (2q/π) arctan(bq/(2d)) + 4d/(πb). This is the phonon energy measured from its gapless value at K. -/
theorem phonon_energy_rise_eq_gapless_slope_mul (d q b a g area hv : ℝ) (hd : 0 < d) (hq : 0 < q) (hb : 0 < b) (ha : 0 < a) (hg : 0 < g)
    (earea : area = √3 * a ^ 2 / 2) (ehv : hv = b * a / (2 * π)) :
    4 * g * area / hv ^ 2 * (d / (2 * π) + b * q / (4 * π) * arctan (b * q / (2 * d))) = √3 * π ^ 2 * g / b * (2 * q / π * arctan (b * q / (2 * d)) + 4 * d / (π * b)) := by
  subst ehv earea
  field_simp
  ring

/-- The q-dependent part of the phonon energy, divided by the gapless phonon slope √3π²g/b, is (2q/π) arctan(bq/(2d)). Its derivative with respect to q is (2/π)(arctan y + y/(1 + y²)) with y = bq/(2d). -/
theorem deriv_phonon_energy_over_gapless_slope (d q b : ℝ) (hd : 0 < d) (hq : 0 < q) (hb : 0 < b) :
    deriv (fun q ↦ 2 * q / π * arctan (b * q / (2 * d))) q = 2 / π * (arctan (b * q / (2 * d)) + b * q / (2 * d) / (1 + (b * q / (2 * d)) ^ 2)) := by
  have hder : HasDerivAt (fun q ↦ 2 * q / π * arctan (b * q / (2 * d))) _ q :=
    (((hasDerivAt_id' _).const_mul 2).div_const π).fun_mul (((hasDerivAt_id' _).const_mul b).div_const (2 * d)).arctan
  rw [hder.deriv]
  ring

end KohnAnomalyOfGrapheneWithA
